import Mathlib

/-!
# Charge structure factor of a molten salt

A molten salt is treated as a classical, isotropic, neutral fluid of cations with charge q·e and anions with charge −p·e, where e is the elementary charge. Their number fractions are ca and cb. At wave number Q ≠ 0, s11, s22 and s12 are the cation–cation, anion–anion and cation–anion partial structure factors ⟨ρᵢ(Q)ρⱼ(−Q)⟩/√(NᵢNⱼ). The charge structure factor S_ZZ is the mean square charge wave, in units of e², divided by the number of ions and by the mean square charge number ca·q² + cb·p².

In a model for small Q, written y, 1/S_ZZ is kap²/y² plus a constant plus a term in y², with a peak of S_ZZ of height sp at y = q0. Here kap is the Debye wave number, kap² = e²(ρ₁q² + ρ₂p²)/(εk_BT), with ion densities ρ₁, ρ₂, background permittivity ε and temperature T.
-/

open Real

namespace ChargeStructureFactorOfAMolten

/-- With the number fractions fixed by neutrality, the charge-weighted sum of the partial structure factors, divided by the mean square charge number, equals cb·s11 + ca·s22 − 2√(ca·cb)·s12. -/
theorem charge_structure_factor_from_partials (p q s11 s22 s12 ca cb : ℝ) (hp : 0 < p) (hq : 0 < q) (hs11 : 0 < s11) (hs22 : 0 < s22)
    (hs12 : 0 < s12) (eca : ca = p / (p + q)) (ecb : cb = q / (p + q)) :
    (q ^ 2 * ca * s11 + p ^ 2 * cb * s22 - 2 * p * q * √(ca * cb) * s12) / (ca * q ^ 2 + cb * p ^ 2) = cb * s11 + ca * s22 - 2 * √(ca * cb) * s12 := by
  subst ecb eca
  field_simp
  ring

/-- The model's 1/S_ZZ, written as 1/sp plus a squared term that vanishes at y = q0, equals the sum of the screening term kap²/y², the constant 1/sp − 2·kap²/q0² and the quadratic term kap²·y²/q0⁴. -/
theorem inverse_charge_structure_factor_peak_form_expanded (y kap q0 sp : ℝ) (hy : 0 < y) (hkap : 0 < kap) (hq0 : 0 < q0) (hsp : 0 < sp) :
    1 / sp + kap ^ 2 * (1 / y - y / q0 ^ 2) ^ 2 = kap ^ 2 / y ^ 2 + (1 / sp - 2 * kap ^ 2 / q0 ^ 2) + kap ^ 2 * y ^ 2 / q0 ^ 4 := by
  field_simp
  ring

end ChargeStructureFactorOfAMolten
